import Mathlib

/-!
# Error propagation for the lever fraction and melting entropy of the gold-rich Au–Sn eutectic

At the gold-rich Au–Sn eutectic, at fixed pressure, a liquid with Sn mole fraction es coexists with a solid solution (ss) and the line compound AuSn (cs, exact). The lever rule gives the AuSn fraction of the solid mixture, fS = (es − ss)/(cs − ss). Adding the exact offsets +qs and −qs to a model's Gibbs energy of AuSn gives the calculated eutectic temperatures aps and ans, respectively. To first order in the offset, the entropy of eutectic melting is hS = −2·qs·fS/(aps − ans). Both formulas are premises; molar quantities refer to one mole of atoms.

The calculated compositions es and ss each have standard rounding uncertainty vx, and the temperatures aps and ans each have vt. Errors are taken as independent and propagated linearly: each input contributes its variance times the squared partial derivative with respect to it.
-/

open Real

namespace ErrorPropagationForTheLeverFraction

/-- The squared partial derivatives of the lever fraction with respect to the compositions es and ss, summed and multiplied by vx², give the linearly propagated variance vx²·(1 + (1 − fS)²)/(cs − ss)². -/
theorem lever_fraction_variance_from_compositions (es ss cs vx fS : ℝ) (hes : 0 < es) (hss : 0 < ss) (hcs : 0 < cs) (hvx : 0 < vx)
    (hne : cs - ss ≠ 0) (hne1 : (cs - ss) ^ 2 ≠ 0) (efS : fS = (es - ss) / (cs - ss)) :
    vx ^ 2 * ((deriv (fun es ↦ (es - ss) / (cs - ss)) es) ^ 2 + (deriv (fun ss ↦ (es - ss) / (cs - ss)) ss) ^ 2) = vx ^ 2 * (1 + (1 - fS) ^ 2) / (cs - ss) ^ 2 := by
  subst efS
  have hder1 : HasDerivAt (fun es ↦ (es - ss) / (cs - ss)) _ es :=
    ((hasDerivAt_id' _).sub_const ss).div_const (cs - ss)
  have hder2 : HasDerivAt (fun ss ↦ (es - ss) / (cs - ss)) _ ss :=
    ((hasDerivAt_id' _).const_sub es).fun_div ((hasDerivAt_id' _).const_sub cs) hne
  rw [hder1.deriv, hder2.deriv]
  field_simp
  ring

/-- The squared partial derivatives of the melting entropy with respect to the temperatures aps and ans, summed and multiplied by vt², give 2·hS²·vt²/(aps − ans)². This is the contribution of these two temperatures to the linearly propagated variance of hS. -/
theorem melting_entropy_variance_from_temperatures (aps ans qs es ss cs vt fS hS : ℝ) (haps : 0 < aps) (hans : 0 < ans) (hqs : 0 < qs)
    (hes : 0 < es) (hss : 0 < ss) (hcs : 0 < cs) (hvt : 0 < vt) (hne : cs - ss ≠ 0)
    (hne1 : aps - ans ≠ 0) (hne2 : (aps - ans) ^ 2 ≠ 0) (efS : fS = (es - ss) / (cs - ss))
    (ehS : hS = (-2) * qs * fS / (aps - ans)) :
    vt ^ 2 * ((deriv (fun aps ↦ (-2) * qs * ((es - ss) / (cs - ss)) / (aps - ans)) aps) ^ 2 + (deriv (fun ans ↦ (-2) * qs * ((es - ss) / (cs - ss)) / (aps - ans)) ans) ^ 2) = hS ^ 2 * 2 * vt ^ 2 / (aps - ans) ^ 2 := by
  subst ehS efS
  have hder1 : HasDerivAt (fun aps ↦ (-2) * qs * ((es - ss) / (cs - ss)) / (aps - ans)) _ aps :=
    (hasDerivAt_const _ ((-2) * qs * ((es - ss) / (cs - ss)))).fun_div ((hasDerivAt_id' _).sub_const ans) hne1
  have hder2 : HasDerivAt (fun ans ↦ (-2) * qs * ((es - ss) / (cs - ss)) / (aps - ans)) _ ans :=
    (hasDerivAt_const _ ((-2) * qs * ((es - ss) / (cs - ss)))).fun_div ((hasDerivAt_id' _).const_sub aps) hne1
  rw [hder1.deriv, hder2.deriv]
  field_simp
  ring

end ErrorPropagationForTheLeverFraction
